import Mathlib

/-!
# Implicit midpoint step and continuous relaxation of a damped uniaxial macrospin

A unit magnetisation vector obeys the Gilbert equation with damping aa and gyromagnetic ratio magnitude γ. The implicit midpoint rule advances it by Δt, evaluating the field at the unnormalised average of the old and new vectors. For a quartic energy term, za and zb are one Cartesian component before and after the step.

Otherwise the energy is KV(1 − z²), with anisotropy constant K, volume V and easy-axis component z. With saturation magnetisation Mₛ and B_K = 2K/Mₛ, hh = γB_KΔt is the reduced step and tau = γB_K·t the reduced time. zz is the initial value of z, and uu its midpoint value. The step reduces to cubic = 0, where

cubic = (uu − zz)(1 + aa² + aa·hh·zz·uu + hh²·uu²/4) − aa·hh·uu·(1 − zz²)/2.

k0, k1, k2, k3 are its coefficients of 1, uu, uu², uu³. zsq is z² at time tau in the continuous motion.
-/

open Real

namespace ImplicitMidpointStepAndContinuousRelaxation

/-- The change zb⁴ − za⁴ over a step equals the midpoint term 4z̄³Δz plus the remainder z̄(Δz)³, where z̄ = (za + zb)/2 and Δz = zb − za. -/
theorem quartic_difference_eq_midpoint_term_add_remainder (za zb : ℝ) :
    zb ^ 4 - za ^ 4 = 4 * ((za + zb) / 2) ^ 3 * (zb - za) + (za + zb) / 2 * (zb - za) ^ 3 := by
  ring

/-- For positive aa, hh and zz, the cubic for the midpoint's easy-axis component uu has the coefficients k3 = hh²/4, k2 = aa·hh·zz − hh²·zz/4, k1 = 1 + aa² − aa·hh·(1 + zz²)/2 and k0 = −zz·(1 + aa²). -/
theorem midpoint_cubic_coefficients (uu aa hh zz cubic k0 k1 k2 k3 : ℝ) (haa : 0 < aa) (hhh : 0 < hh) (hzz : 0 < zz)
    (ecubic : cubic = (uu - zz) * (1 + aa ^ 2 + aa * hh * zz * uu + hh ^ 2 * uu ^ 2 / 4) - aa * hh * uu * (1 - zz ^ 2) / 2)
    (ek0 : k0 = (-zz) * (1 + aa ^ 2)) (ek1 : k1 = 1 + aa ^ 2 - aa * hh * (1 + zz ^ 2) / 2)
    (ek2 : k2 = aa * hh * zz - hh ^ 2 * zz / 4) (ek3 : k3 = hh ^ 2 / 4) :
    cubic = k3 * uu ^ 3 + k2 * uu ^ 2 + k1 * uu + k0 := by
  subst ek3 ek2 ek1 ek0 ecubic
  ring

/-- For an initial state perpendicular to the easy axis (zz = 0), with positive damping and step size, the cubic factors as (hh²/4)·uu·[uu² − (2/hh)²·(aa·hh/2 − 1 − aa²)]. -/
theorem midpoint_cubic_factorisation_at_equator (uu aa hh : ℝ) (haa : 0 < aa) (hhh : 0 < hh) :
    (uu - 0) * (1 + aa ^ 2 + aa * hh * 0 * uu + hh ^ 2 * uu ^ 2 / 4) - aa * hh * uu * (1 - 0 ^ 2) / 2 = hh ^ 2 / 4 * uu * (uu ^ 2 - (2 / hh) ^ 2 * (aa * hh / 2 - 1 - aa ^ 2)) := by
  field_simp
  ring

/-- For positive aa, tau and zz, and where its denominator is nonzero, zsq = zz²/[zz² + (1 − zz²)·exp(−2·aa·tau/(1 + aa²))] satisfies the logistic equation d(zsq)/d(tau) = 2·aa·zsq·(1 − zsq)/(1 + aa²). -/
theorem continuous_axial_square_satisfies_logistic_equation (aa tau zz zsq : ℝ) (haa : 0 < aa) (htau : 0 < tau) (hzz : 0 < zz)
    (hne : zz ^ 2 + (1 - zz ^ 2) * exp ((-2) * aa * tau / (1 + aa ^ 2)) ≠ 0)
    (ezsq : zsq = zz ^ 2 / (zz ^ 2 + (1 - zz ^ 2) * exp ((-2) * aa * tau / (1 + aa ^ 2)))) :
    deriv (fun tau ↦ zz ^ 2 / (zz ^ 2 + (1 - zz ^ 2) * exp ((-2) * aa * tau / (1 + aa ^ 2)))) tau = 2 * aa * zsq * (1 - zsq) / (1 + aa ^ 2) := by
  subst ezsq
  have hder : HasDerivAt (fun tau ↦ zz ^ 2 / (zz ^ 2 + (1 - zz ^ 2) * exp ((-2) * aa * tau / (1 + aa ^ 2)))) _ tau :=
    (hasDerivAt_const _ (zz ^ 2)).fun_div (((((hasDerivAt_id' _).const_mul ((-2) * aa)).div_const (1 + aa ^ 2)).exp.const_mul (1 - zz ^ 2)).const_add (zz ^ 2)) hne
  rw [hder.deriv]
  grind

/-- At tau = 0, the logistic expression for the squared easy-axis component takes the value zz². -/
theorem continuous_axial_square_initial_value (aa zz : ℝ) (haa : 0 < aa) (hzz : 0 < zz)
    (hne : zz ^ 2 + (1 - zz ^ 2) * exp ((-2) * aa * 0 / (1 + aa ^ 2)) ≠ 0) :
    zz ^ 2 / (zz ^ 2 + (1 - zz ^ 2) * exp ((-2) * aa * 0 / (1 + aa ^ 2))) = zz ^ 2 := by
  norm_num

end ImplicitMidpointStepAndContinuousRelaxation
